import Mathlib

/-!
# Heat removed by a straight rectangular fin with a cooled tip

A straight rectangular fin has thickness t, width w, length L and constant conductivity k. Its two wide faces and its tip lose heat to the air with the same constant heat transfer coefficient h; the narrow edges shed none. In the steady state, the temperature excess θ over the air depends only on the distance x from the base, where it equals Tb > 0.

The heat balance is θ″ = m²θ with m = √(2h/(kt)), and the tip condition is −kθ′(L) = hθ(L), with primes denoting derivatives in x. With b = h/(mk), the temperature profile, taken as given here, is

θ(x) = Tb·[cosh m(L − x) + b·sinh m(L − x)] / [cosh mL + b·sinh mL].

The heat q removed per unit time is that entering through the base, −kwt·θ′(0). The theorems often write m and b out in full.
-/

open Real

namespace HeatRemovedByAStraightRectangular

/-- At the base, x = 0, the temperature profile θ takes the value Tb. -/
theorem profile_at_base_eq_base_excess_temperature (L k h t Tb : ℝ) (hL : 0 < L) (hk : 0 < k) (hh : 0 < h) (ht : 0 < t) (hTb : 0 < Tb) :
    Tb * (cosh (√(2 * h / (k * t)) * (L - 0)) + h / (√(2 * h / (k * t)) * k) * sinh (√(2 * h / (k * t)) * (L - 0))) / (cosh (√(2 * h / (k * t)) * L) + h / (√(2 * h / (k * t)) * k) * sinh (√(2 * h / (k * t)) * L)) = Tb := by
  field_simp
  ring

/-- For the profile θ, the heat flow conducted through the base, −kwt·θ′(0), equals q = kwt·m·Tb·(b + tanh mL)/(1 + b·tanh mL). -/
theorem heat_flow_through_base_of_fin (L k h t w Tb m b q : ℝ) (hL : 0 < L) (hk : 0 < k) (hh : 0 < h) (ht : 0 < t) (hw : 0 < w)
    (hTb : 0 < Tb) (em : m = √(2 * h / (k * t))) (eb : b = h / (m * k))
    (eq : q = k * w * t * m * Tb * (b + tanh (m * L)) / (1 + b * tanh (m * L))) :
    (-k) * w * t * deriv (fun x ↦ Tb * (cosh (√(2 * h / (k * t)) * (L - x)) + h / (√(2 * h / (k * t)) * k) * sinh (√(2 * h / (k * t)) * (L - x))) / (cosh (√(2 * h / (k * t)) * L) + h / (√(2 * h / (k * t)) * k) * sinh (√(2 * h / (k * t)) * L))) 0 = q := by
  subst eq eb em
  have hder : HasDerivAt (fun x ↦ Tb * (cosh (√(2 * h / (k * t)) * (L - x)) + h / (√(2 * h / (k * t)) * k) * sinh (√(2 * h / (k * t)) * (L - x))) / (cosh (√(2 * h / (k * t)) * L) + h / (√(2 * h / (k * t)) * k) * sinh (√(2 * h / (k * t)) * L))) _ 0 :=
    (((((hasDerivAt_id' _).const_sub L).const_mul (√(2 * h / (k * t)))).cosh.fun_add ((((hasDerivAt_id' _).const_sub L).const_mul (√(2 * h / (k * t)))).sinh.const_mul (h / (√(2 * h / (k * t)) * k)))).const_mul Tb).div_const (cosh (√(2 * h / (k * t)) * L) + h / (√(2 * h / (k * t)) * k) * sinh (√(2 * h / (k * t)) * L))
  rw [hder.deriv]
  simp only [Real.sinh_eq, Real.cosh_eq, Real.tanh_eq_sinh_div_cosh]
  field_simp
  ring

/-- At length L = 0, the formula for q gives h·w·t·Tb, the heat flow from a bare base patch of area wt at excess temperature Tb. -/
theorem heat_flow_at_zero_length_eq_bare_patch_loss (k h t w Tb : ℝ) (hk : 0 < k) (hh : 0 < h) (ht : 0 < t) (hw : 0 < w) (hTb : 0 < Tb)
    (hne : 1 + h / (√(2 * h / (k * t)) * k) * tanh (√(2 * h / (k * t)) * 0) ≠ 0) :
    k * w * t * √(2 * h / (k * t)) * Tb * (h / (√(2 * h / (k * t)) * k) + tanh (√(2 * h / (k * t)) * 0)) / (1 + h / (√(2 * h / (k * t)) * k) * tanh (√(2 * h / (k * t)) * 0)) = h * w * t * Tb := by
  simp only [Real.sinh_eq, Real.cosh_eq, Real.tanh_eq_sinh_div_cosh]
  field_simp
  ring

end HeatRemovedByAStraightRectangular
